import Mathlib

/-!
# Precursor coverage under dwell and refresh in electron-beam-induced deposition

An electron beam grows platinum pillars, visiting M sites cyclically: each is exposed for the dwell time ts, then refreshes for time rs. Precursor adsorbs on free sites, desorbs at first order, dissociates only under the beam and does not diffuse.

nv is the coverage (molecules per area), n0s the adsorption-site density, taus the mean residence time. Js and Gs both denote sticking probability times impinging flux; ws is dissociation cross section times electron flux. ks = Js/n0s + 1/taus is the refresh rate, qS = ks + ws the beam-on rate; ndS = Gs/qS and nrS = Gs/ks are the steady beam-on and beam-off coverages. In the periodic cycle, yS is the excess over ndS when a dwell starts; nonS and noffS are the coverages at time t into the dwell and the refresh, respectively. Finally, aS = exp(−qS·ts) and ms = M−1.
-/

open Real

namespace PrecursorCoverageUnderDwellAndRefresh

/-- With the beam on, adsorption minus desorption minus dissociation equals the constant supply Js minus the coverage times the total rate Js/n0s + 1/taus + ws. -/
theorem beam_on_balance_linear_in_coverage (ws Js n0s taus nv : ℝ) (hws : 0 < ws) (hJs : 0 < Js) (hn0s : 0 < n0s) (htaus : 0 < taus)
    (hnv : 0 < nv) :
    Js * (1 - nv / n0s) - nv / taus - ws * nv = Js - (Js / n0s + 1 / taus + ws) * nv := by
  ring

/-- The coverage during the dwell, nonS = ndS + yS·exp(−qS·t), satisfies the beam-on rate equation: its derivative with respect to t is Gs − qS·nonS. -/
theorem dwell_coverage_satisfies_beam_on_rate_equation (Gs ks ws ts rs t qS ndS nrS yS nonS : ℝ) (hGs : 0 < Gs) (hks : 0 < ks) (hws : 0 < ws)
    (hts : 0 < ts) (hrs : 0 < rs) (ht : 0 < t) (hne : 1 - exp ((-ks) * rs - qS * ts) ≠ 0)
    (hne1 : 1 - exp ((-ks) * rs - (ks + ws) * ts) ≠ 0) (eqS : qS = ks + ws)
    (endS : ndS = Gs / qS) (enrS : nrS = Gs / ks)
    (eyS : yS = (nrS - ndS) * (1 - exp ((-ks) * rs)) / (1 - exp ((-ks) * rs - qS * ts)))
    (enonS : nonS = ndS + yS * exp ((-qS) * t)) :
    deriv (fun t ↦ Gs / (ks + ws) + (Gs / ks - Gs / (ks + ws)) * (1 - exp ((-ks) * rs)) / (1 - exp ((-ks) * rs - (ks + ws) * ts)) * exp ((-(ks + ws)) * t)) t = Gs - qS * nonS := by
  subst enonS eyS enrS endS eqS
  have hder : HasDerivAt (fun t ↦ Gs / (ks + ws) + (Gs / ks - Gs / (ks + ws)) * (1 - exp ((-ks) * rs)) / (1 - exp ((-ks) * rs - (ks + ws) * ts)) * exp ((-(ks + ws)) * t)) _ t :=
    (((hasDerivAt_id' _).const_mul (-(ks + ws))).exp.const_mul ((Gs / ks - Gs / (ks + ws)) * (1 - exp ((-ks) * rs)) / (1 - exp ((-ks) * rs - (ks + ws) * ts)))).const_add (Gs / (ks + ws))
  rw [hder.deriv]
  field_simp
  ring

/-- The coverage during the refresh, noffS = nrS + (ndS + yS·aS − nrS)·exp(−ks·t), satisfies the beam-off rate equation: its derivative with respect to t is Gs − ks·noffS. -/
theorem refresh_coverage_satisfies_beam_off_rate_equation (Gs ks ws ts rs t qS aS ndS nrS yS noffS : ℝ) (hGs : 0 < Gs) (hks : 0 < ks)
    (hws : 0 < ws) (hts : 0 < ts) (hrs : 0 < rs) (ht : 0 < t)
    (hne : 1 - exp ((-ks) * rs - qS * ts) ≠ 0)
    (hne1 : 1 - exp ((-ks) * rs - (ks + ws) * ts) ≠ 0) (eqS : qS = ks + ws)
    (eaS : aS = exp ((-qS) * ts)) (endS : ndS = Gs / qS) (enrS : nrS = Gs / ks)
    (eyS : yS = (nrS - ndS) * (1 - exp ((-ks) * rs)) / (1 - exp ((-ks) * rs - qS * ts)))
    (enoffS : noffS = nrS + (ndS + yS * aS - nrS) * exp ((-ks) * t)) :
    deriv (fun t ↦ Gs / ks + (Gs / (ks + ws) + (Gs / ks - Gs / (ks + ws)) * (1 - exp ((-ks) * rs)) / (1 - exp ((-ks) * rs - (ks + ws) * ts)) * exp ((-(ks + ws)) * ts) - Gs / ks) * exp ((-ks) * t)) t = Gs - ks * noffS := by
  subst enoffS eyS enrS endS eaS eqS
  have hder : HasDerivAt (fun t ↦ Gs / ks + (Gs / (ks + ws) + (Gs / ks - Gs / (ks + ws)) * (1 - exp ((-ks) * rs)) / (1 - exp ((-ks) * rs - (ks + ws) * ts)) * exp ((-(ks + ws)) * ts) - Gs / ks) * exp ((-ks) * t)) _ t :=
    (((hasDerivAt_id' _).const_mul (-ks)).exp.const_mul (Gs / (ks + ws) + (Gs / ks - Gs / (ks + ws)) * (1 - exp ((-ks) * rs)) / (1 - exp ((-ks) * rs - (ks + ws) * ts)) * exp ((-(ks + ws)) * ts) - Gs / ks)).const_add (Gs / ks)
  rw [hder.deriv]
  field_simp
  ring

/-- The short-dwell expression for the mean coverage during a dwell, ndS + 2(nrS − ndS)/(2 + 2·qS/(ks·ms)), equals the average of the steady coverages ndS and nrS with weights qS and ms·ks. -/
theorem short_dwell_coverage_eq_weighted_mean_of_steady_coverages (Gs ks ws ms qS ndS nrS : ℝ) (hGs : 0 < Gs) (hks : 0 < ks) (hws : 0 < ws) (hms : 0 < ms)
    (eqS : qS = ks + ws) (endS : ndS = Gs / qS) (enrS : nrS = Gs / ks) :
    ndS + 2 * (nrS - ndS) / (2 + 2 * qS / (ks * ms)) = (qS * ndS + ms * ks * nrS) / (qS + ms * ks) := by
  subst enrS endS eqS
  field_simp
  ring

/-- The average of ndS and nrS with weights qS and ms·ks equals Gs/(ks + ws/(ms + 1)), the steady coverage under the time-averaged electron flux, which is the beam's flux divided by the number of sites ms + 1. -/
theorem weighted_mean_eq_steady_coverage_at_time_averaged_flux (Gs ks ws ms qS ndS nrS : ℝ) (hGs : 0 < Gs) (hks : 0 < ks) (hws : 0 < ws) (hms : 0 < ms)
    (eqS : qS = ks + ws) (endS : ndS = Gs / qS) (enrS : nrS = Gs / ks) :
    (qS * ndS + ms * ks * nrS) / (qS + ms * ks) = Gs / (ks + ws / (ms + 1)) := by
  subst enrS endS eqS
  field_simp
  ring

end PrecursorCoverageUnderDwellAndRefresh
